import Mathlib

/-!
# Isolated-slab dipole step from two uncorrected periodic cells

A neutral slab with a dipole along its surface normal is repeated periodically along that normal, without dipole correction. Its electron density does not overlap that of its images, lateral variations of the potential have died out in the vacuum, and the dipole responds linearly to a field along the normal. The same slab is computed in two cells of heights l1 and l3. The potential steps s1 and s3 are the slab's dipoles per area in these cells, divided by ε₀. In each cell, periodicity imposes an external field equal to the step divided by the cell height. From the two runs one infers af, the slab's polarisability per area with respect to the external field, divided by ε₀ (a length), and sf, the potential step of the isolated slab at zero external field.
-/

open Real

namespace IsolatedSlabDipoleStepFromTwo

/-- The isolated-slab step sf, obtained by inserting the inferred length af into the relation for the first cell, equals s1·s3·(l3 − l1)/(s1·l3 − s3·l1). -/
theorem isolated_step_from_two_cells (s1 s3 l1 l3 af sf : ℝ) (hs1 : 0 < s1) (hs3 : 0 < s3) (hl1 : 0 < l1) (hl3 : 0 < l3)
    (hne : s1 / l1 - s3 / l3 ≠ 0) (hne1 : s1 * l3 - s3 * l1 ≠ 0)
    (eaf : af = (s1 - s3) / (s1 / l1 - s3 / l3)) (esf : sf = s1 * (1 - af / l1)) :
    sf = s1 * s3 * (l3 - l1) / (s1 * l3 - s3 * l1) := by
  subst esf eaf
  field_simp
  ring

/-- At fixed cell heights, the partial derivatives of the inferred isolated-slab step with respect to s1 and s3 add up to 1 − af²/(l1·l3). This sum is the rate at which the inferred step changes when both computed steps are shifted equally. -/
theorem isolated_step_sensitivity_to_common_shift (s1 s3 l1 l3 af : ℝ) (hs1 : 0 < s1) (hs3 : 0 < s3) (hl1 : 0 < l1) (hl3 : 0 < l3)
    (hne : s1 / l1 - s3 / l3 ≠ 0) (eaf : af = (s1 - s3) / (s1 / l1 - s3 / l3)) :
    deriv (fun s1 ↦ s1 * (1 - (s1 - s3) / (s1 / l1 - s3 / l3) / l1)) s1 + deriv (fun s3 ↦ s1 * (1 - (s1 - s3) / (s1 / l1 - s3 / l3) / l1)) s3 = 1 - af ^ 2 / (l1 * l3) := by
  subst eaf
  have hder1 : HasDerivAt (fun s1 ↦ s1 * (1 - (s1 - s3) / (s1 / l1 - s3 / l3) / l1)) _ s1 :=
    (hasDerivAt_id' _).fun_mul (((((hasDerivAt_id' _).sub_const s3).fun_div (((hasDerivAt_id' _).div_const l1).sub_const (s3 / l3)) hne).div_const l1).const_sub 1)
  have hder2 : HasDerivAt (fun s3 ↦ s1 * (1 - (s1 - s3) / (s1 / l1 - s3 / l3) / l1)) _ s3 :=
    (((((hasDerivAt_id' _).const_sub s1).fun_div (((hasDerivAt_id' _).div_const l3).const_sub (s1 / l1)) hne).div_const l1).const_sub 1).const_mul s1
  rw [hder1.deriv, hder2.deriv]
  grind

end IsolatedSlabDipoleStepFromTwo
